import Mathlib

/-!
# Current distribution in electroplating on a resistive wafer liner

A metal is plated onto a round wafer of radius R through a thin resistive film contacted by a ring at its edge. The current distribution is axisymmetric, the film has uniform sheet resistance Rs, the electrolyte is an equipotential, and deposition follows the Tafel law with slope b per e-fold of current.

L is the dimensionless number i_avg·Rs·R²/(8b), with i_avg the average current density. s is the area fraction (r/R)² inside the distance r from the centre, and m is the fraction of the total current that enters the film inside r; y stands for a value of m. The derivative of m with respect to s is the local current density divided by i_avg.

In the last theorem, r is the distance from the centre in an arbitrary unit of length, and g0 is the value at r of a sample profile exp(r²) for the relative current density.
-/

open Real

namespace CurrentDistributionInElectroplatingOnA

/-- The expression 1/(y(1 + L y)), which appears when the equation for the collected current is separated, splits into 1/y − L/(1 + L y). -/
theorem partial_fractions_for_collected_current (L y : ℝ) (hL : 0 < L) (hy : 0 < y) :
    1 / (y * (1 + L * y)) = 1 / y - L / (1 + L * y) := by
  field_simp
  ring

/-- The collected current fraction m = s/(1 + L − L s) satisfies the differential equation s·dm/ds = m(1 + L m). -/
theorem collected_current_satisfies_first_order_equation (s L m : ℝ) (hs : 0 < s) (hL : 0 < L) (hne : 1 + L - L * s ≠ 0)
    (em : m = s / (1 + L - L * s)) :
    s * deriv (fun s ↦ s / (1 + L - L * s)) s = m * (1 + L * m) := by
  subst em
  have hder : HasDerivAt (fun s ↦ s / (1 + L - L * s)) _ s :=
    (hasDerivAt_id' _).fun_div (((hasDerivAt_id' _).const_mul L).const_sub (1 + L)) hne
  rw [hder.deriv]
  grind

/-- Differentiating the collected current fraction s/(1 + L − L s) with respect to s gives the relative current density (1 + L)/(1 + L − L s)². -/
theorem current_profile_from_collected_current (s L : ℝ) (hs : 0 < s) (hL : 0 < L) (hne : 1 + L - L * s ≠ 0)
    (hne1 : (1 + L - L * s) ^ 2 ≠ 0) :
    deriv (fun s ↦ s / (1 + L - L * s)) s = (1 + L) / (1 + L - L * s) ^ 2 := by
  have hder : HasDerivAt (fun s ↦ s / (1 + L - L * s)) _ s :=
    (hasDerivAt_id' _).fun_div (((hasDerivAt_id' _).const_mul L).const_sub (1 + L)) hne
  rw [hder.deriv]
  ring

/-- At the wafer edge, s = 1, the derivative of the collected current fraction s/(1 + L − L s) is 1 + L. This is the ratio of the edge current density to the average. -/
theorem edge_current_density_ratio (L : ℝ) (hL : 0 < L) (hne : 1 + L - L * 1 ≠ 0) :
    deriv (fun s ↦ s / (1 + L - L * s)) 1 = 1 + L := by
  have hder : HasDerivAt (fun s ↦ s / (1 + L - L * s)) _ 1 :=
    (hasDerivAt_id' _).fun_div (((hasDerivAt_id' _).const_mul L).const_sub (1 + L)) (by positivity)
  rw [hder.deriv]
  ring

/-- At the wafer centre, s = 0, the derivative of the collected current fraction s/(1 + L − L s) is 1/(1 + L). This is the ratio of the centre current density to the average. -/
theorem centre_current_density_ratio (L : ℝ) (hL : 0 < L) (hne : 1 + L - L * 0 ≠ 0) :
    deriv (fun s ↦ s / (1 + L - L * s)) 0 = 1 / (1 + L) := by
  have hder : HasDerivAt (fun s ↦ s / (1 + L - L * s)) _ 0 :=
    (hasDerivAt_id' _).fun_div (((hasDerivAt_id' _).const_mul L).const_sub (1 + L)) (by positivity)
  rw [hder.deriv]
  field_simp
  ring

/-- For the sample profile g = exp(r²), the derivative of r√g with respect to r, divided by √g, equals 1 + (r/2)·d(ln g)/dr. -/
theorem stretched_radius_derivative_for_sample_profile (r g0 : ℝ) (hr : 0 < r) (eg0 : g0 = exp (r ^ 2)) :
    deriv (fun r ↦ r * √(exp (r ^ 2))) r / √g0 = 1 + r / 2 * deriv (fun r ↦ log (exp (r ^ 2))) r := by
  subst eg0
  have hder1 : HasDerivAt (fun r ↦ r * √(exp (r ^ 2))) _ r :=
    (hasDerivAt_id' _).fun_mul (((hasDerivAt_id' _).fun_pow 2).exp.sqrt (by positivity))
  have hder2 : HasDerivAt (fun r ↦ log (exp (r ^ 2))) _ r :=
    ((hasDerivAt_id' _).fun_pow 2).exp.log (by positivity)
  rw [hder1.deriv, hder2.deriv]
  field_simp
  rw [Real.sq_sqrt (by positivity)]
  ring

end CurrentDistributionInElectroplatingOnA
